import Mathlib

/-!
# Temperature differences in an edge-cooled dielectric window

A thin disc of radius a, thickness t and constant thermal conductivity k absorbs heat, which leaves steadily through its rim. r is the distance from the axis and q the mean absorbed power per unit face area. The thickness-averaged temperature T obeys kt∇²T = −(local load). For uniform load, dT = qa²/(4kt) is the centre-to-rim temperature difference, and thc is the thickness-averaged centre temperature measured from the unstrained temperature.

For the centre-peaked load 2q(1 − r²/a²), of equal total power, integration gives T(r) − T(0) = −(q/(kt))(r²/2 − r⁴/(8a²)).

For uniform flux entering the face z = t, with the face z = 0 insulated and the rim drawing heat evenly over its height, the temperature measured from the unstrained temperature is thc − dT·r²/a² + (q/(2kt))(z² − t²/3).

The theorems are algebraic identities that take these profiles as given.
-/

open Real

namespace TemperatureDifferencesInAnEdgeCooled

/-- The centre-to-rim temperature difference of the profile for the centre-peaked load, (q/(kt))(a²/2 − a⁴/(8a²)), is 3/2 times the difference dT for a uniform load of the same power. -/
theorem centre_peaked_temperature_difference_eq_three_halves_uniform (a t k q dT : ℝ) (ha : 0 < a) (ht : 0 < t) (hk : 0 < k) (hq : 0 < q)
    (edT : dT = q * a ^ 2 / (4 * k * t)) :
    -((-q) / (k * t) * (a ^ 2 / 2 - a ^ 4 / (8 * a ^ 2))) = 3 * dT / 2 := by
  subst edT
  field_simp
  ring

/-- In the profile for uniform flux entering one face, the temperature of the heated face z = t exceeds that of the insulated face z = 0 by 2(t/a)²·dT, independently of the radius r. -/
theorem face_to_face_temperature_difference (r a t k q thc dT : ℝ) (hr : 0 < r) (ha : 0 < a) (ht : 0 < t) (hk : 0 < k) (hq : 0 < q)
    (hthc : 0 < thc) (edT : dT = q * a ^ 2 / (4 * k * t)) :
    thc - q * a ^ 2 / (4 * k * t) * r ^ 2 / a ^ 2 + q / (2 * k * t) * (t ^ 2 - t ^ 2 / 3) - (thc - q * a ^ 2 / (4 * k * t) * r ^ 2 / a ^ 2 + q / (2 * k * t) * (0 ^ 2 - t ^ 2 / 3)) = 2 * (t / a) ^ 2 * dT := by
  subst edT
  field_simp
  ring

end TemperatureDifferencesInAnEdgeCooled
